import Mathlib

/-!
# Ratio of two mean free paths for a Fermi surface with several sheets

The Fermi surface of a metal consists of two or three sheets, with uniform electron speed on each sheet and one relaxation time for all states. A mean free path is the relaxation time multiplied by an average speed, which can be taken over the area of the Fermi surface or over the states at the Fermi level. The ratio of the first path to the second is Γ = ⟨v⟩⟨1/v⟩, where v is the speed and ⟨ ⟩ is the area average.

The speeds on the sheets are x, y and, for a third sheet, z. With three sheets, p, q and 1 − p − q are the fractions of the total area belonging to the sheets with speeds x, y and z. With two sheets, w and 1 − w are the area fractions of the sheets with speeds x and y.
-/

open Real

namespace RatioOfTwoMeanFreePaths

/-- For three sheets, Γ equals one plus a sum over the pairs of sheets. Each pair contributes the product of its two area fractions times the squared difference of its speeds, divided by the product of these speeds. -/
theorem three_sheet_ratio_eq_one_add_pair_terms (x y z p q : ℝ) (hx : 0 < x) (hy : 0 < y) (hz : 0 < z) (hp : 0 < p) (hq : 0 < q) :
    (p * x + q * y + (1 - p - q) * z) * (p / x + q / y + (1 - p - q) / z) = 1 + p * q * (x - y) ^ 2 / (x * y) + p * (1 - p - q) * (x - z) ^ 2 / (x * z) + q * (1 - p - q) * (y - z) ^ 2 / (y * z) := by
  field_simp
  ring

/-- For two sheets, Γ equals one plus the product of the area fractions times the squared difference of the speeds, divided by the product of the speeds. -/
theorem two_sheet_ratio_eq_one_add_pair_term (x y w : ℝ) (hx : 0 < x) (hy : 0 < y) (hw : 0 < w) :
    (w * x + (1 - w) * y) * (w / x + (1 - w) / y) = 1 + w * (1 - w) * (x - y) ^ 2 / (x * y) := by
  field_simp
  ring

/-- For two sheets of equal area, the value of Γ in the form 1 + (x − y)²/(4xy) equals (x + y)²/(4xy). -/
theorem equal_area_two_sheet_ratio_eq (x y : ℝ) (hx : 0 < x) (hy : 0 < y) :
    1 + (x - y) ^ 2 / (4 * x * y) = (x + y) ^ 2 / (4 * x * y) := by
  field_simp
  ring

end RatioOfTwoMeanFreePaths
